import Mathlib

/-!
# Dielectric Erosion at the Centre of a Finite Metal Line Array

A long strip of fine parallel metal lines, surrounded by solid dielectric, is overpolished. The recessed metal carries no load. The pad averages the supporting area with the kernel exp(−|x|/ℓ)/(2ℓ), where x is the position across the strip and ℓ the averaging length. The local pressure on the dielectric is the nominal pressure divided by this averaged supporting fraction, and the removal rate is proportional to pressure (Preston's law), with the same coefficient and sliding speed everywhere.

D is the fraction of the strip area covered by metal. g is the share of the kernel weight that falls on the strip, seen from its centre: g = 1 − exp(−W/(2ℓ)) for a strip of width W. Rates are in units of the rate on unpatterned dielectric, so the rate is 1/(1 − D·g) at the strip centre and 1/(1 − D) in an unlimited array. Erosion is the dielectric loss in excess of the far field's, at rates constant in time.
-/

open Real

namespace DielectricErosionAtTheCentreOf

/-- The average of the field rate 1 and the unlimited-array rate 1/(1 − D), with weights 1 − g and g, differs from the central rate 1/(1 − D·g) by D²·g·(1 − g)/((1 − D)·(1 − D·g)). -/
theorem averaged_rate_sub_central_rate (D g : ℝ) (hD : 0 < D) (hg : 0 < g) (hne : 1 - D ≠ 0) (hne1 : 1 - D * g ≠ 0)
    (hne2 : (1 - D) * (1 - D * g) ≠ 0) :
    1 - g + g / (1 - D) - 1 / (1 - D * g) = D ^ 2 * g * (1 - g) / ((1 - D) * (1 - D * g)) := by
  grind

/-- The ratio of the erosion at the strip centre to that of an unlimited array with the same metal density, after the same polishing time, is g·(1 − D)/(1 − D·g). -/
theorem central_erosion_div_unlimited_array_erosion (D g : ℝ) (hD : 0 < D) (hg : 0 < g) (hne : 1 / (1 - D) - 1 ≠ 0) (hne1 : 1 - D * g ≠ 0)
    (hne2 : 1 - D ≠ 0) :
    (1 / (1 - D * g) - 1) / (1 / (1 - D) - 1) = g * (1 - D) / (1 - D * g) := by
  grind

end DielectricErosionAtTheCentreOf
